import Mathlib

/-!
# Radiative decay of a bound muon into an empty negative-energy continuum

A Dirac particle (a model muon) in the 1s state of a fixed point charge Ze emits one photon, falling into a negative-energy continuum assumed empty. We work at leading order in Zα (α: fine-structure constant), with ħ=c=m=1. The final state has energy −E and momentum of magnitude p=√(E²−1); the photon energy is ω=E+1. With x the cosine between the photon direction and the reversed final momentum, g=1/(E−px), and the squared momentum transfer is 2ω/g. S is the squared reduced two-spinor amplitude, averaged over initial spin and summed over final spins and polarisations. The spectral function f is defined by dΓ/dE=2α(Zα)⁵f(E)/π, where Γ is the rate.

In the first theorem, u=α, b=Zα, w=ω, q=p, ev=E, gv=g and sv=S. In the second, En=E, pm=p, ff=f(E), and y=arcosh E is the rapidity.
-/

open Real

namespace RadiativeDecayOfABoundMuon

/-- The product of the golden-rule factor 2π·4πα/(2ω), the squared amplitude (4πZα)²·((Zα)³/π)·(g/(2ω))²·(ω/(2E))·S, the phase-space factors ω²/(2π)³ and pE/(2π)³, and the angular factor 8π² equals α(Zα)⁵·p·g²·S/π. -/
theorem golden_rule_factors_simplify (b w u q ev gv sv : ℝ) (hb : 0 < b) (hw : 0 < w) (hu : 0 < u) (hq : 0 < q) (hev : 0 < ev)
    (hgv : 0 < gv) (hsv : 0 < sv) :
    2 * π * (4 * π * u / (2 * w)) * ((4 * π * b) ^ 2 * b ^ 3 / π * (gv / (2 * w)) ^ 2 * (w / (2 * ev)) * sv) * w ^ 2 / (2 * π) ^ 3 * q * ev / (2 * π) ^ 3 * 8 * π ^ 2 = u * b ^ 5 * q * gv ^ 2 * sv / π := by
  field_simp
  ring

/-- For E = cosh y and p = sinh y with y > 0, the spectral function given as f = [(E+2)(pE−y) − 4p(E−1)/3]/(E+1)² can be rewritten as f = (p/(E+1)²)·[E² + 2E/3 + 4/3 − (E+2)y/p]. -/
theorem spectral_function_expanded_form (y En pm ff : ℝ) (hy : 0 < y) (eEn : En = cosh y) (epm : pm = sinh y)
    (eff : ff = ((En + 2) * (pm * En - y) - 4 * pm * (En - 1) / 3) / (En + 1) ^ 2) :
    ff = pm / (En + 1) ^ 2 * (En ^ 2 + 2 * En / 3 + 4 / 3 - (En + 2) * y / pm) := by
  subst eff epm eEn
  field_simp
  ring

end RadiativeDecayOfABoundMuon
